import Mathlib

/-!
# Sensitivity of stiffness and relaxation time to variances measured at two time steps

A mode of a pinned block-copolymer domain edge, with amplitude A, energy ½kA² and friction ζ, undergoes overdamped motion at temperature T, simulated by explicit Euler–Maruyama steps Δt. With relaxation time τ = ζ/k and 0 < Δt < 2τ, its stationary variance is V = (k_BT/k)/(1 − Δt/(2τ)). Two runs with time steps p and q give variances u and v, all positive. Solving for k and τ gives the formulas taken as premises: with sd = vq − up, the stiffness divided by k_BT is sk = k/(k_BT) = sd/(uv(q − p)), and the relaxation time is st = τ = sd/(2(v − u)). The coefficients sw = up/sd and sg = uv(q − p)/(sd(v − u)) enter the first-order propagation of relative errors. Each derivative is taken with respect to one variance, holding the other variance and both time steps fixed. All denominators are assumed nonzero.
-/

open Real

namespace SensitivityOfStiffnessAndRelaxationTime

/-- The logarithmic derivative of the inferred stiffness (in units of k_BT) with respect to the first run's variance is (u/sk)·∂sk/∂u = −(1 + sw). -/
theorem stiffness_log_derivative_first_variance (u v p q sd sk sw : ℝ) (hu : 0 < u) (hv : 0 < v) (hp : 0 < p) (hq : 0 < q)
    (hne : u * v * (q - p) ≠ 0) (hne1 : sd ≠ 0) (hne2 : sk ≠ 0) (esd : sd = v * q - u * p)
    (esk : sk = sd / (u * v * (q - p))) (esw : sw = u * p / sd) :
    deriv (fun u ↦ (v * q - u * p) / (u * v * (q - p))) u * u / sk = -(1 + sw) := by
  subst esw esk esd
  have hder : HasDerivAt (fun u ↦ (v * q - u * p) / (u * v * (q - p))) _ u :=
    (((hasDerivAt_id' _).mul_const p).const_sub (v * q)).fun_div (((hasDerivAt_id' _).mul_const v).mul_const (q - p)) hne
  rw [hder.deriv]
  grind

/-- The logarithmic derivative of the inferred stiffness (in units of k_BT) with respect to the second run's variance is (v/sk)·∂sk/∂v = sw. -/
theorem stiffness_log_derivative_second_variance (u v p q sd sk sw : ℝ) (hu : 0 < u) (hv : 0 < v) (hp : 0 < p) (hq : 0 < q)
    (hne : u * v * (q - p) ≠ 0) (hne1 : sd ≠ 0) (hne2 : sk ≠ 0) (esd : sd = v * q - u * p)
    (esk : sk = sd / (u * v * (q - p))) (esw : sw = u * p / sd) :
    deriv (fun v ↦ (v * q - u * p) / (u * v * (q - p))) v * v / sk = sw := by
  subst esw esk esd
  have hder : HasDerivAt (fun v ↦ (v * q - u * p) / (u * v * (q - p))) _ v :=
    (((hasDerivAt_id' _).mul_const q).sub_const (u * p)).fun_div (((hasDerivAt_id' _).const_mul u).mul_const (q - p)) hne
  rw [hder.deriv]
  grind

/-- The logarithmic derivative of the inferred relaxation time with respect to the first run's variance is (u/st)·∂st/∂u = sg. -/
theorem relaxation_time_log_derivative_first_variance (u v p q sd sg st : ℝ) (hu : 0 < u) (hv : 0 < v) (hp : 0 < p) (hq : 0 < q)
    (hne : sd * (v - u) ≠ 0) (hne1 : 2 * (v - u) ≠ 0) (hne2 : st ≠ 0)
    (esd : sd = v * q - u * p) (esg : sg = u * v * (q - p) / (sd * (v - u)))
    (est : st = sd / (2 * (v - u))) :
    deriv (fun u ↦ (v * q - u * p) / (2 * (v - u))) u * u / st = sg := by
  subst est esg esd
  have hder : HasDerivAt (fun u ↦ (v * q - u * p) / (2 * (v - u))) _ u :=
    (((hasDerivAt_id' _).mul_const p).const_sub (v * q)).fun_div (((hasDerivAt_id' _).const_sub v).const_mul 2) hne1
  rw [hder.deriv]
  field_simp
  ring

/-- The logarithmic derivative of the inferred relaxation time with respect to the second run's variance is (v/st)·∂st/∂v = −sg. -/
theorem relaxation_time_log_derivative_second_variance (u v p q sd sg st : ℝ) (hu : 0 < u) (hv : 0 < v) (hp : 0 < p) (hq : 0 < q)
    (hne : sd * (v - u) ≠ 0) (hne1 : 2 * (v - u) ≠ 0) (hne2 : st ≠ 0)
    (esd : sd = v * q - u * p) (esg : sg = u * v * (q - p) / (sd * (v - u)))
    (est : st = sd / (2 * (v - u))) :
    deriv (fun v ↦ (v * q - u * p) / (2 * (v - u))) v * v / st = -sg := by
  subst est esg esd
  have hder : HasDerivAt (fun v ↦ (v * q - u * p) / (2 * (v - u))) _ v :=
    (((hasDerivAt_id' _).mul_const q).sub_const (u * p)).fun_div (((hasDerivAt_id' _).sub_const u).const_mul 2) hne1
  rw [hder.deriv]
  field_simp
  ring

end SensitivityOfStiffnessAndRelaxationTime
